import Mathlib

/-!
# Steady-state caesium loading of a sputtered surface

Cs⁺ ions sputter a model germanium target. A uniformly mixed, always filled surface layer with Ns sites per unit area lies on pure matrix and has caesium atomic fraction th (θ). The fluence, in ions per unit area, is ph. A constant fraction fs of the ions is retained in the layer, and caesium leaves only by sputtering. Ys is the yield of the caesium-free matrix, and rs is the ejection probability of a caesium atom relative to that of a matrix atom. The yields per incident ion are Ys·(1 − θ) for matrix and rs·Ys·θ for caesium. In one variant, both yields are divided by 1 + ks·θ. In another, a share bs of the retained ions stops in a buried layer beneath the emitting layer, and a net flow between the layers keeps the sites filled. All variables are positive.
-/

open Real

namespace SteadyStateCaesiumLoadingOfA

/-- The number of atoms the layer takes in from the substrate per ion, which is the sum of the two yields minus the retained fraction, equals Ys − fs + (rs − 1)·Ys·θ. -/
theorem substrate_intake_per_ion (fs rs Ys th : ℝ) (hfs : 0 < fs) (hrs : 0 < rs) (hYs : 0 < Ys) (hth : 0 < th) :
    Ys * (1 - th) + rs * Ys * th - fs = Ys - fs + (rs - 1) * Ys * th := by
  ring

/-- The net gain of matrix atoms per ion, substrate intake minus matrix yield, equals the net loss of caesium per ion, rs·Ys·θ − fs. -/
theorem matrix_gain_eq_caesium_loss (fs rs Ys th : ℝ) (hfs : 0 < fs) (hrs : 0 < rs) (hYs : 0 < Ys) (hth : 0 < th) :
    Ys - fs + (rs - 1) * Ys * th - Ys * (1 - th) = rs * Ys * th - fs := by
  ring

/-- The caesium fraction θ = fs/(rs·Ys)·(1 − exp(−rs·Ys·ph/Ns)) satisfies the balance Ns·dθ/d(ph) = fs − rs·Ys·θ at every positive fluence. -/
theorem exponential_loading_solves_caesium_balance (fs rs Ys Ns ph : ℝ) (hfs : 0 < fs) (hrs : 0 < rs) (hYs : 0 < Ys) (hNs : 0 < Ns)
    (hph : 0 < ph) :
    Ns * deriv (fun ph ↦ fs / (rs * Ys) * (1 - exp ((-rs) * Ys * ph / Ns))) ph = fs - rs * Ys * (fs / (rs * Ys) * (1 - exp ((-rs) * Ys * ph / Ns))) := by
  have hder : HasDerivAt (fun ph ↦ fs / (rs * Ys) * (1 - exp ((-rs) * Ys * ph / Ns))) _ ph :=
    ((((hasDerivAt_id' _).const_mul ((-rs) * Ys)).div_const Ns).exp.const_sub 1).const_mul (fs / (rs * Ys))
  rw [hder.deriv]
  field_simp
  ring

/-- At the steady caesium fraction θ = fs/(rs·Ys), the matrix yield is Ys − fs/rs. -/
theorem steady_matrix_yield (fs rs Ys : ℝ) (hfs : 0 < fs) (hrs : 0 < rs) (hYs : 0 < Ys) :
    Ys * (1 - fs / (rs * Ys)) = Ys - fs / rs := by
  field_simp

/-- At the steady caesium fraction θ = fs/(rs·Ys), the substrate intake per ion equals the steady matrix yield Ys − fs/rs. -/
theorem steady_intake_eq_steady_matrix_yield (fs rs Ys : ℝ) (hfs : 0 < fs) (hrs : 0 < rs) (hYs : 0 < Ys) :
    Ys - fs + (rs - 1) * Ys * (fs / (rs * Ys)) = Ys - fs / rs := by
  field_simp
  ring

/-- At θ = fs/(rs·Ys), the caesium-to-matrix ratio θ/(1 − θ) equals fs divided by the product of rs and the steady matrix yield Ys − fs/rs, provided the denominators are nonzero. -/
theorem steady_surface_ratio_from_matrix_yield (fs rs Ys : ℝ) (hfs : 0 < fs) (hrs : 0 < rs) (hYs : 0 < Ys)
    (hne : 1 - fs / (rs * Ys) ≠ 0) (hne1 : rs * (Ys - fs / rs) ≠ 0) :
    fs / (rs * Ys) / (1 - fs / (rs * Ys)) = fs / (rs * (Ys - fs / rs)) := by
  field_simp

/-- Along the exponential loading curve, the substrate intake per ion equals the steady matrix yield Ys − fs/rs minus fs·(1 − 1/rs)·exp(−rs·Ys·ph/Ns). -/
theorem substrate_intake_as_function_of_fluence (fs rs Ys Ns ph : ℝ) (hfs : 0 < fs) (hrs : 0 < rs) (hYs : 0 < Ys) (hNs : 0 < Ns)
    (hph : 0 < ph) :
    Ys - fs + (rs - 1) * Ys * fs / (rs * Ys) * (1 - exp ((-rs) * Ys * ph / Ns)) = Ys - fs / rs - fs * (1 - 1 / rs) * exp ((-rs) * Ys * ph / Ns) := by
  field_simp
  ring

/-- The general expression fs/(fs + rs·Yₘ) for the steady caesium fraction, evaluated at the one-layer steady matrix yield Yₘ = Ys − fs/rs, equals the one-layer value fs/(rs·Ys). -/
theorem general_steady_fraction_matches_one_layer_model (fs rs Ys : ℝ) (hfs : 0 < fs) (hrs : 0 < rs) (hYs : 0 < Ys)
    (hne : fs + rs * (Ys - fs / rs) ≠ 0) :
    fs / (fs + rs * (Ys - fs / rs)) = fs / (rs * Ys) := by
  field_simp
  ring

/-- With both yields divided by 1 + ks·θ, the caesium yield at θ = fs/(rs·Ys − ks·fs) equals the retained fraction fs, which is the steady condition. The denominators are assumed nonzero. -/
theorem modified_caesium_yield_balances_retention (fs rs Ys ks : ℝ) (hfs : 0 < fs) (hrs : 0 < rs) (hYs : 0 < Ys) (hks : 0 < ks)
    (hne : 1 + ks * (fs / (rs * Ys - ks * fs)) ≠ 0) (hne1 : rs * Ys - ks * fs ≠ 0) :
    rs * Ys * (fs / (rs * Ys - ks * fs)) / (1 + ks * (fs / (rs * Ys - ks * fs))) = fs := by
  grind

/-- With both yields divided by 1 + ks·θ, the matrix yield at θ = fs/(rs·Ys − ks·fs) is Ys − (1 + ks)·fs/rs, provided the denominators are nonzero. -/
theorem modified_steady_matrix_yield (fs rs Ys ks : ℝ) (hfs : 0 < fs) (hrs : 0 < rs) (hYs : 0 < Ys) (hks : 0 < ks)
    (hne : 1 + ks * (fs / (rs * Ys - ks * fs)) ≠ 0) (hne1 : rs * Ys - ks * fs ≠ 0) :
    Ys * (1 - fs / (rs * Ys - ks * fs)) / (1 + ks * (fs / (rs * Ys - ks * fs))) = Ys - (1 + ks) * fs / rs := by
  grind

/-- At θ = fs/(rs·Ys − ks·fs), the steady fraction for yields divided by 1 + ks·θ, the caesium-to-matrix ratio θ/(1 − θ) equals fs/(rs·Ys − (1 + ks)·fs). The denominators are assumed nonzero. -/
theorem modified_steady_surface_ratio (fs rs Ys ks : ℝ) (hfs : 0 < fs) (hrs : 0 < rs) (hYs : 0 < Ys) (hks : 0 < ks)
    (hne : 1 - fs / (rs * Ys - ks * fs) ≠ 0) (hne1 : rs * Ys - ks * fs ≠ 0)
    (hne2 : rs * Ys - (1 + ks) * fs ≠ 0) :
    fs / (rs * Ys - ks * fs) / (1 - fs / (rs * Ys - ks * fs)) = fs / (rs * Ys - (1 + ks) * fs) := by
  grind

/-- In the two-layer variant, the net flow per ion from the buried to the emitting layer is the total yield minus (1 − bs)·fs. When the emitting layer has the steady caesium fraction fs/(rs·Ys), this flow equals the steady matrix yield Ys − fs/rs plus bs·fs. -/
theorem two_layer_steady_interlayer_flow (fs rs Ys bs : ℝ) (hfs : 0 < fs) (hrs : 0 < rs) (hYs : 0 < Ys) (hbs : 0 < bs) :
    Ys * (1 - fs / (rs * Ys)) + rs * Ys * (fs / (rs * Ys)) - (1 - bs) * fs = Ys - fs / rs + bs * fs := by
  field_simp
  ring

end SteadyStateCaesiumLoadingOfA
